import Mathlib

/-!
# The Stewart-Pyatt potential at the edge of the core

In the Stewart-Pyatt model, a point ion of charge ze sits in a spherical screening cloud in a neutral plasma at temperature T. The inner region (core) holds only free electrons at their mean density. In the outer region (tail), ions and electrons follow linearised Boltzmann factors. Let y = eφ/kT be the scaled potential and x the radius in Debye lengths, with screening by both ions and electrons.

In the theorems, b is the core radius in Debye lengths, and s = ⟨z²⟩/⟨z⟩ + 1, with averages over the charge numbers of the plasma ions. Both are positive.

Poisson's equation gives y = K/x − J + x²/(6s) in the core and y = b·exp(b − x)/(sx) in the tail. Here K = ((1 + b)³ − 1)/(3s) is the scaled central charge, and −J, with J = ((1 + b)² − 1)/(2s), is the cloud's scaled potential at the centre.
-/

open Real

namespace TheStewartPyattPotentialAtThe

/-- With K = ((1 + b)³ − 1)/(3s) and J = ((1 + b)² − 1)/(2s), the scaled core potential K/x − J + x²/(6s) equals 1/s at the core edge x = b. -/
theorem core_potential_at_core_edge_eq_inv_s (s b : ℝ) (hs : 0 < s) (hb : 0 < b) :
    ((1 + b) ^ 3 - 1) / (3 * s) / b - ((1 + b) ^ 2 - 1) / (2 * s) + b ^ 2 / (6 * s) = 1 / s := by
  field_simp
  ring

/-- The scaled tail potential b·exp(b − x)/(sx) equals 1/s at the core edge x = b. -/
theorem tail_potential_at_core_edge_eq_inv_s (s b : ℝ) (hs : 0 < s) (hb : 0 < b) :
    b * exp (b - b) / (s * b) = 1 / s := by
  simp only [Real.exp_add, Real.exp_sub, Real.exp_neg]
  field_simp

end TheStewartPyattPotentialAtThe
